import Mathlib

/-!
# Interstitial and vacancy concentrations after fast Frenkel recombination

Self-interstitials and vacancies, with concentrations CI and CV, recombine at the net rate k(CI·CV − P), where k > 0 is constant and P > 0 is the product of their equilibrium concentrations. The reaction conserves d = CI − CV and stops when CI·CV = P. With Sq = √(d² + 4P), the stationary concentrations are a = (d + Sq)/2 for interstitials and b = (Sq − d)/2 for vacancies; s stands for Sq varied on its own, as by rounding. For a backward Euler step of length Δt, w = 1/(kΔt), and x0 is the starting interstitial concentration. For one-dimensional Fickian diffusion with uniform P and CI·CV = P everywhere, x is position, DI and DV are the interstitial and vacancy diffusion coefficients, and ax and bx are a and b at x for the particular profile d(x) = −exp(−x).
-/

open Real

namespace InterstitialAndVacancyConcentrationsAfterFast

/-- The stationary interstitial concentration a minus the stationary vacancy concentration b equals the conserved difference d. -/
theorem stationary_concentrations_differ_by_d (d P Sq a b : ℝ) (hP : 0 < P) (eSq : Sq = √(d ^ 2 + 4 * P)) (ea : a = (d + Sq) / 2)
    (eb : b = (Sq - d) / 2) :
    a - b = d := by
  subst eb ea eSq
  ring

/-- When the interstitial concentration is computed as (d + s)/2, its relative change per relative change of s, at s = Sq and fixed d, is Sq/(2a). -/
theorem subtractive_form_relative_sensitivity (d P Sq a : ℝ) (hP : 0 < P) (hne : (d + Sq) / 2 ≠ 0) (hne1 : 2 * a ≠ 0)
    (eSq : Sq = √(d ^ 2 + 4 * P)) (ea : a = (d + Sq) / 2) :
    Sq * deriv (fun s ↦ (d + s) / 2) Sq / ((d + Sq) / 2) = Sq / (2 * a) := by
  subst ea eSq
  have hder : HasDerivAt (fun s ↦ (d + s) / 2) _ (√(d ^ 2 + 4 * P)) :=
    ((hasDerivAt_id' _).const_add d).div_const 2
  rw [hder.deriv]
  field_simp

/-- When the interstitial concentration is computed as 2P/(s − d), that is, P divided by the vacancy concentration, its relative change per relative change of s, at s = Sq and fixed d and P, is −Sq/(2b). -/
theorem quotient_form_relative_sensitivity (d P Sq b : ℝ) (hP : 0 < P) (hne : 2 * P / (Sq - d) ≠ 0) (hne1 : Sq - d ≠ 0)
    (hne2 : 2 * b ≠ 0) (eSq : Sq = √(d ^ 2 + 4 * P)) (eb : b = (Sq - d) / 2) :
    Sq * deriv (fun s ↦ 2 * P / (s - d)) Sq / (2 * P / (Sq - d)) = (-Sq) / (2 * b) := by
  subst eb eSq
  have hder : HasDerivAt (fun s ↦ 2 * P / (s - d)) _ (√(d ^ 2 + 4 * P)) :=
    (hasDerivAt_const _ (2 * P)).fun_div ((hasDerivAt_id' _).sub_const d) (by positivity)
  rw [hder.deriv]
  field_simp
  ring

/-- For x0 > 0, the backward Euler expression for the new interstitial concentration, (d − w + √((d − w)² + 4(P + w·x0)))/2, has the derivative (x0 − a)/Sq with respect to w at w = 0. -/
theorem backward_euler_result_slope_at_w_zero (d P x0 Sq a : ℝ) (hP : 0 < P) (hx0 : 0 < x0) (hne : Sq ≠ 0)
    (eSq : Sq = √(d ^ 2 + 4 * P)) (ea : a = (d + Sq) / 2) :
    deriv (fun w ↦ (d - w + √((d - w) ^ 2 + 4 * (P + w * x0))) / 2) 0 = (x0 - a) / Sq := by
  subst ea eSq
  have hder : HasDerivAt (fun w ↦ (d - w + √((d - w) ^ 2 + 4 * (P + w * x0))) / 2) _ 0 :=
    (((hasDerivAt_id' _).const_sub d).fun_add (((((hasDerivAt_id' _).const_sub d).fun_pow 2).fun_add ((((hasDerivAt_id' _).mul_const x0).const_add P).const_mul 4)).sqrt (by positivity))).div_const 2
  rw [hder.deriv]
  field_simp
  ring

/-- At fixed P, the derivative of the stationary interstitial concentration with respect to the difference d is a/Sq. -/
theorem stationary_interstitial_deriv_wrt_difference (d P Sq a : ℝ) (hP : 0 < P) (hne : Sq ≠ 0) (eSq : Sq = √(d ^ 2 + 4 * P))
    (ea : a = (d + Sq) / 2) :
    deriv (fun d ↦ (d + √(d ^ 2 + 4 * P)) / 2) d = a / Sq := by
  subst ea eSq
  have hder : HasDerivAt (fun d ↦ (d + √(d ^ 2 + 4 * P)) / 2) _ d :=
    ((hasDerivAt_id' _).fun_add ((((hasDerivAt_id' _).fun_pow 2).add_const (4 * P)).sqrt (by positivity))).div_const 2
  rw [hder.deriv]
  field_simp
  ring

/-- At fixed P, the derivative of the stationary vacancy concentration with respect to the difference d is −b/Sq. -/
theorem stationary_vacancy_deriv_wrt_difference (d P Sq b : ℝ) (hP : 0 < P) (hne : Sq ≠ 0) (eSq : Sq = √(d ^ 2 + 4 * P))
    (eb : b = (Sq - d) / 2) :
    deriv (fun d ↦ (√(d ^ 2 + 4 * P) - d) / 2) d = (-b) / Sq := by
  subst eb eSq
  have hder : HasDerivAt (fun d ↦ (√(d ^ 2 + 4 * P) - d) / 2) _ d :=
    (((((hasDerivAt_id' _).fun_pow 2).add_const (4 * P)).sqrt (by positivity)).fun_sub (hasDerivAt_id' _)).div_const 2
  rw [hder.deriv]
  field_simp
  ring

/-- For the profile d(x) = −exp(−x) at x > 0, with CI and CV at their local stationary values and DI and DV positive, DI·∂CI/∂x − DV·∂CV/∂x equals ∂d/∂x times the effective diffusion coefficient (DI·ax + DV·bx)/(ax + bx). -/
theorem effective_diffusivity_for_exponential_profile (P x DI DV ax bx : ℝ) (hP : 0 < P) (hx : 0 < x) (hDI : 0 < DI) (hDV : 0 < DV)
    (hne : ax + bx ≠ 0) (eax : ax = ((-exp (-x)) + √((-exp (-x)) ^ 2 + 4 * P)) / 2)
    (ebx : bx = (√((-exp (-x)) ^ 2 + 4 * P) - (-exp (-x))) / 2) :
    DI * deriv (fun x ↦ ((-exp (-x)) + √((-exp (-x)) ^ 2 + 4 * P)) / 2) x - DV * deriv (fun x ↦ (√((-exp (-x)) ^ 2 + 4 * P) - (-exp (-x))) / 2) x = (DI * ax + DV * bx) / (ax + bx) * deriv (fun x ↦ -exp (-x)) x := by
  subst ebx eax
  have hder1 : HasDerivAt (fun x ↦ ((-exp (-x)) + √((-exp (-x)) ^ 2 + 4 * P)) / 2) _ x :=
    ((hasDerivAt_id' _).fun_neg.exp.fun_neg.fun_add ((((hasDerivAt_id' _).fun_neg.exp.fun_neg.fun_pow 2).add_const (4 * P)).sqrt (by positivity))).div_const 2
  have hder2 : HasDerivAt (fun x ↦ (√((-exp (-x)) ^ 2 + 4 * P) - (-exp (-x))) / 2) _ x :=
    (((((hasDerivAt_id' _).fun_neg.exp.fun_neg.fun_pow 2).add_const (4 * P)).sqrt (by positivity)).fun_sub (hasDerivAt_id' _).fun_neg.exp.fun_neg).div_const 2
  have hder3 : HasDerivAt (fun x ↦ -exp (-x)) _ x :=
    (hasDerivAt_id' _).fun_neg.exp.fun_neg
  rw [hder1.deriv, hder2.deriv, hder3.deriv]
  grind

end InterstitialAndVacancyConcentrationsAfterFast
